import Mathlib

/-!
# Two electron gases in a gated AlGaN/GaN double-barrier stack

An undoped stack comprises a metal gate, an AlGaN barrier (thickness d), a GaN channel (thickness a), a lower AlGaN barrier (thickness b) and field-free GaN, all with permittivity ε. The top and lower barriers carry bound sheet charges +s1 and +s2 on their lower faces, −s1 and −s2 on their upper faces. Under each barrier lies an electron gas of zero thickness; both hold the conduction-band edge at their common Fermi level. There are no holes or traps.

Q1 (upper gas) and Q2 (lower gas) are the sheet densities times the elementary charge q. The parameter w = ε(V₀−V) is assumed positive; V is the gate voltage and qV₀ the Schottky barrier height minus the top barrier's conduction-band offset. The function

E = [(Q1+Q2−s1)²·d + Q2²·a + (Q2−s2)²·b]/2 + w·(Q1+Q2)

is ε times the field energy per area, plus a gate term.
-/

open Real

namespace TwoElectronGasesInAGated

/-- With Q2 held at s2·b/(b + a), the derivative of E with respect to Q1 vanishes at Q1 = s1 − w/d − s2·b/(b + a). The equation is written with s1 added to both sides. -/
theorem energy_stationary_in_upper_gas_charge (a b d s1 s2 w : ℝ) (ha : 0 < a) (hb : 0 < b) (hd : 0 < d) (hs1 : 0 < s1) (hs2 : 0 < s2)
    (hw : 0 < w) :
    deriv (fun Q1 ↦ ((Q1 + s2 * b / (b + a) - s1) ^ 2 * d + (s2 * b / (b + a)) ^ 2 * a + (s2 * b / (b + a) - s2) ^ 2 * b) / 2 + w * (Q1 + s2 * b / (b + a))) (s1 - w / d - s2 * b / (b + a)) + s1 = s1 := by
  have hder : HasDerivAt (fun Q1 ↦ ((Q1 + s2 * b / (b + a) - s1) ^ 2 * d + (s2 * b / (b + a)) ^ 2 * a + (s2 * b / (b + a) - s2) ^ 2 * b) / 2 + w * (Q1 + s2 * b / (b + a))) _ (s1 - w / d - s2 * b / (b + a)) :=
    ((((((((hasDerivAt_id' _).add_const (s2 * b / (b + a))).sub_const s1).fun_pow 2).mul_const d).add_const ((s2 * b / (b + a)) ^ 2 * a)).add_const ((s2 * b / (b + a) - s2) ^ 2 * b)).div_const 2).fun_add (((hasDerivAt_id' _).add_const (s2 * b / (b + a))).const_mul w)
  rw [hder.deriv]
  grind

/-- With Q1 held at s1 − w/d − s2·b/(b + a), the derivative of E with respect to Q2 vanishes at Q2 = s2·b/(b + a). The equation is written with s1 added to both sides. -/
theorem energy_stationary_in_lower_gas_charge (a b d s1 s2 w : ℝ) (ha : 0 < a) (hb : 0 < b) (hd : 0 < d) (hs1 : 0 < s1) (hs2 : 0 < s2)
    (hw : 0 < w) :
    deriv (fun Q2 ↦ ((s1 - w / d - s2 * b / (b + a) + Q2 - s1) ^ 2 * d + Q2 ^ 2 * a + (Q2 - s2) ^ 2 * b) / 2 + w * (s1 - w / d - s2 * b / (b + a) + Q2)) (s2 * b / (b + a)) + s1 = s1 := by
  have hder : HasDerivAt (fun Q2 ↦ ((s1 - w / d - s2 * b / (b + a) + Q2 - s1) ^ 2 * d + Q2 ^ 2 * a + (Q2 - s2) ^ 2 * b) / 2 + w * (s1 - w / d - s2 * b / (b + a) + Q2)) _ (s2 * b / (b + a)) :=
    ((((((((hasDerivAt_id' _).const_add (s1 - w / d - s2 * b / (b + a))).sub_const s1).fun_pow 2).mul_const d).fun_add (((hasDerivAt_id' _).fun_pow 2).mul_const a)).fun_add ((((hasDerivAt_id' _).sub_const s2).fun_pow 2).mul_const b)).div_const 2).fun_add (((hasDerivAt_id' _).const_add (s1 - w / d - s2 * b / (b + a))).const_mul w)
  rw [hder.deriv]
  grind

/-- If the charge induced by the sheet −s2 divides between the upper and lower gases in the ratio 1/a to 1/b, as for parallel capacitors, the upper gas's share is b/(b + a). -/
theorem upper_gas_share_of_induced_charge (a b : ℝ) (ha : 0 < a) (hb : 0 < b) :
    1 / a / (1 / a + 1 / b) = b / (b + a) := by
  field_simp

/-- Halving both the channel thickness a and the lower barrier thickness b leaves the lower gas's value Q2 = s2·b/(b + a) unchanged. -/
theorem lower_gas_charge_unchanged_by_halving_both_thicknesses (a b s2 : ℝ) (ha : 0 < a) (hb : 0 < b) (hs2 : 0 < s2) :
    s2 * (b / 2) / (b / 2 + a / 2) = s2 * b / (b + a) := by
  field_simp

end TwoElectronGasesInAGated
